import Mathlib

/-!
# Small-signal parameters of a bipolar transistor from its transport current

An npn bipolar transistor operates in forward active mode, without series resistances. Its transport current is iT = i1·exp(u/th)·(1 + y/ya), where u is the base–emitter voltage, y the collector–emitter voltage, i1 the saturation current, th the thermal voltage k_BT/q and ya the Early voltage. The base supplies a stored charge ts·iT, where ts is the forward transit time, and the charge cj·u of the emitter depletion capacitance cj, which is taken as constant. In the derivatives, the current is written out as a function of the voltage that varies, and iT is its value at the bias point.
-/

open Real

namespace SmallSignalParametersOfABipolar

/-- The transconductance, which is the derivative of the transport current with respect to the base–emitter voltage at fixed collector–emitter voltage, equals the transport current divided by the thermal voltage. -/
theorem transconductance_eq_current_div_thermal_voltage (u th y ya i1 iT : ℝ) (hu : 0 < u) (hth : 0 < th) (hy : 0 < y) (hya : 0 < ya)
    (hi1 : 0 < i1) (eiT : iT = i1 * exp (u / th) * (1 + y / ya)) :
    deriv (fun u ↦ i1 * exp (u / th) * (1 + y / ya)) u = iT / th := by
  subst eiT
  have hder : HasDerivAt (fun u ↦ i1 * exp (u / th) * (1 + y / ya)) _ u :=
    (((hasDerivAt_id' _).div_const th).exp.const_mul i1).mul_const (1 + y / ya)
  rw [hder.deriv]
  ring

/-- The output conductance, which is the derivative of the transport current with respect to the collector–emitter voltage at fixed base–emitter voltage, equals the transport current divided by the sum of the Early voltage and the collector–emitter voltage. -/
theorem output_conductance_eq_current_div_early_sum (u th y ya i1 iT : ℝ) (hu : 0 < u) (hth : 0 < th) (hy : 0 < y) (hya : 0 < ya)
    (hi1 : 0 < i1) (eiT : iT = i1 * exp (u / th) * (1 + y / ya)) :
    deriv (fun y ↦ i1 * exp (u / th) * (1 + y / ya)) y = iT / (ya + y) := by
  subst eiT
  have hder : HasDerivAt (fun y ↦ i1 * exp (u / th) * (1 + y / ya)) _ y :=
    (((hasDerivAt_id' _).div_const ya).const_add 1).const_mul (i1 * exp (u / th))
  rw [hder.deriv]
  field_simp

/-- The derivative of the stored charge plus the emitter depletion charge with respect to the base–emitter voltage, at fixed collector–emitter voltage, is the transit time times the transport current over the thermal voltage, plus the depletion capacitance. -/
theorem base_emitter_capacitance_eq_diffusion_add_depletion (u th y ya i1 ts cj iT : ℝ) (hu : 0 < u) (hth : 0 < th) (hy : 0 < y) (hya : 0 < ya)
    (hi1 : 0 < i1) (hts : 0 < ts) (hcj : 0 < cj)
    (eiT : iT = i1 * exp (u / th) * (1 + y / ya)) :
    deriv (fun u ↦ ts * (i1 * exp (u / th) * (1 + y / ya)) + cj * u) u = ts * iT / th + cj := by
  subst eiT
  have hder : HasDerivAt (fun u ↦ ts * (i1 * exp (u / th) * (1 + y / ya)) + cj * u) _ u :=
    (((((hasDerivAt_id' _).div_const th).exp.const_mul i1).mul_const (1 + y / ya)).const_mul ts).fun_add ((hasDerivAt_id' _).const_mul cj)
  rw [hder.deriv]
  ring

end SmallSignalParametersOfABipolar
